import Mathlib

/-!
# Self-tuning run-to-run control with decreasing gain: identities for the learning cost

A process responds linearly to its recipe, with a constant unknown offset and uncorrelated zero-mean noise of constant variance s². After run n the recipe is corrected by subtracting the measured error divided by n·b₀, where b₀ is the slope assumed by the controller. The symbol r is the ratio of the true slope to b₀, and v is the expected squared deviation from target in run n, without that run's noise. In the next run this expected square is (1 − r/n)²·v + r²s²/n². For r > 1/2, the sum of these expected squares over N runs grows as s²·r²/(2r − 1)·ln N; the factor r²/(2r − 1) is called the cost coefficient.
-/

open Real

namespace SelfTuningRunToRunControl

/-- If the mean square deviation v of run n is carried to the next run by the recursion, then n times the new value minus (n − 1) times the old one equals −(2r − 1)v + r²v/n + r²s²/n. -/
theorem weighted_mean_square_deviation_step (r n v s : ℝ) (hr : 0 < r) (hn : 0 < n) (hv : 0 < v) (hs : 0 < s) :
    n * ((1 - r / n) ^ 2 * v + r ^ 2 * s ^ 2 / n ^ 2) - (n - 1) * v = (-(2 * r - 1)) * v + r ^ 2 * v / n + r ^ 2 * s ^ 2 / n := by
  field_simp
  ring

/-- The factor (n − r)²/(n(n − 1)), which multiplies the previous value in the recursion for n times the mean square deviation of run n + 1, equals 1 minus ((2r − 1)n − r²)/(n(n − 1)). -/
theorem weighted_recursion_factor_eq_one_sub (r n : ℝ) (hr : 0 < r) (hn : 0 < n) (hne : n * (n - 1) ≠ 0) :
    (n - r) ^ 2 / (n * (n - 1)) = 1 - ((2 * r - 1) * n - r ^ 2) / (n * (n - 1)) := by
  grind

/-- The cost coefficient r²/(2r − 1) differs from 1, its value at r = 1, by (r − 1)²/(2r − 1). -/
theorem cost_coefficient_sub_one (r : ℝ) (hr : 0 < r) (hne : 2 * r - 1 ≠ 0) :
    r ^ 2 / (2 * r - 1) - 1 = (r - 1) ^ 2 / (2 * r - 1) := by
  grind

/-- The slope ratios r and r/(2r − 1) have the same cost coefficient. -/
theorem cost_coefficient_same_for_partner_ratio (r : ℝ) (hr : 0 < r) (hne : 2 * r / (2 * r - 1) - 1 ≠ 0) (hne1 : 2 * r - 1 ≠ 0) :
    (r / (2 * r - 1)) ^ 2 / (2 * r / (2 * r - 1) - 1) = r ^ 2 / (2 * r - 1) := by
  grind

/-- For slope ratio 2, the recursion takes the mean square deviation (2/3)(2n − 3)/((n − 1)(n − 2)) of run n, in units of the noise variance, to (2/3)(2n − 1)/(n(n − 1)) for run n + 1. -/
theorem closed_form_satisfies_recursion_at_ratio_two (n : ℝ) (hn : 0 < n) (hne : (n - 1) * (n - 2) ≠ 0) (hne1 : n * (n - 1) ≠ 0) :
    (1 - 2 / n) ^ 2 * (2 / 3) * (2 * n - 3) / ((n - 1) * (n - 2)) + 4 / n ^ 2 = 2 / 3 * (2 * n - 1) / (n * (n - 1)) := by
  grind

end SelfTuningRunToRunControl
